import Mathlib

/-!
# Second-order Langmuir uptake of oxygen on germanium

An initially clean germanium surface takes up oxygen from O₂ gas. A molecule adsorbs only on a pair of empty neighbouring sites, where it dissociates with constant probability s₀ and places one atom on each. The adatoms rearrange randomly between adsorption events, the number of sites is very large, and no oxygen desorbs or moves below the surface. The coverage is the number of adsorbed oxygen atoms per site, and the empty fraction is one minus the coverage.

The time since the start of the exposure is w. The rate constant is a = 2·s₀·F/Nₛ, where Nₛ is the number of sites per unit area and F is the number of O₂ molecules striking unit area per unit time at w = 0. This flux either stays constant or decays as exp(−w/tau) with time constant tau. For the decaying flux, U = a·tau·(1 − exp(−w/tau)) is the reduced exposure accumulated up to time w.
-/

open Real

namespace SecondOrderLangmuirUptakeOfOxygen

/-- At constant flux, the coverage a·w/(1 + a·w) grows at a rate equal to a times the square of the empty fraction. -/
theorem coverage_rate_at_constant_flux (a w : ℝ) (ha : 0 < a) (hw : 0 < w) :
    deriv (fun w ↦ a * w / (1 + a * w)) w = a * (1 - a * w / (1 + a * w)) ^ 2 := by
  have hder : HasDerivAt (fun w ↦ a * w / (1 + a * w)) _ w :=
    ((hasDerivAt_id' _).const_mul a).fun_div (((hasDerivAt_id' _).const_mul a).const_add 1) (by positivity)
  rw [hder.deriv]
  field_simp
  ring

/-- For the exponentially decaying flux, the coverage U/(1 + U) changes with time at the rate a·exp(−w/tau) times the square of the empty fraction. -/
theorem coverage_rate_at_decaying_flux (a w tau U : ℝ) (ha : 0 < a) (hw : 0 < w) (htau : 0 < tau)
    (hne : 1 + a * tau * (1 - exp ((-w) / tau)) ≠ 0) (hne1 : 1 + U ≠ 0)
    (eU : U = a * tau * (1 - exp ((-w) / tau))) :
    deriv (fun w ↦ a * tau * (1 - exp ((-w) / tau)) / (1 + a * tau * (1 - exp ((-w) / tau)))) w = a * exp ((-w) / tau) * (1 - U / (1 + U)) ^ 2 := by
  subst eU
  have hder : HasDerivAt (fun w ↦ a * tau * (1 - exp ((-w) / tau)) / (1 + a * tau * (1 - exp ((-w) / tau)))) _ w :=
    ((((hasDerivAt_id' _).fun_neg.div_const tau).exp.const_sub 1).const_mul (a * tau)).fun_div (((((hasDerivAt_id' _).fun_neg.div_const tau).exp.const_sub 1).const_mul (a * tau)).const_add 1) hne
  rw [hder.deriv]
  grind

end SecondOrderLangmuirUptakeOfOxygen
